import Mathlib

/-!
# The Gaussian geminal integral over four s functions: algebra and calculus steps

G(g) is the two-electron integral of the Gaussian geminal exp(−g·r₁₂²) over four s-type Gaussians, where r₁₂ is the electron separation. Each electron's orbital product is proportional to one Gaussian, with exponent p for electron 1 and q for electron 2. The reduced exponent is rho = pq/(p+q), and Rs is the distance between the two pair centres. The closed form, taken as given here, is G = S·(rho/(rho+g))^(3/2)·exp(−rho·g·Rs²/(rho+g)), where S is the product of the two pair overlaps. The large-g asymptote of G is (π/g)^(3/2) times the four-orbital overlap. In the first theorem, s and t are the exponents of two Gaussians, X and Y their centres along one axis, and x the coordinate. In the last theorem, t instead means 1/g. The Gaussian exponents, g and Rs are assumed positive.
-/

open Real

namespace TheGaussianGeminalIntegralOverFour

/-- Along one axis, s(x−X)² + t(x−Y)² equals s+t times the squared distance of x from the weighted centre (sX+tY)/(s+t), plus the constant st/(s+t)·(X−Y)². -/
theorem gaussian_product_complete_square (s t x X Y : ℝ) (hs : 0 < s) (ht : 0 < t) :
    s * (x - X) ^ 2 + t * (x - Y) ^ 2 = (s + t) * (x - (s * X + t * Y) / (s + t)) ^ 2 + s * t / (s + t) * (X - Y) ^ 2 := by
  field_simp
  ring

/-- The denominators q+g and p + qg/(q+g), which come from integrating over electron 2 and then electron 1, have the product pq + g(p+q). -/
theorem prefactor_denominators_combine (p q g : ℝ) (hp : 0 < p) (hq : 0 < q) (hg : 0 < g) :
    (q + g) * (p + q * g / (q + g)) = p * q + g * (p + q) := by
  field_simp
  ring

/-- The combined denominator pq + g(p+q) factors as (p+q)(rho+g), where rho = pq/(p+q). -/
theorem combined_denominator_via_reduced_exponent (p q g : ℝ) (hp : 0 < p) (hq : 0 < q) (hg : 0 < g) :
    p * q + g * (p + q) = (p + q) * (p * q / (p + q) + g) := by
  field_simp

/-- With λ = qg/(q+g), the coefficient pλ/(p+λ) of −Rs² in the exponent, which comes from integrating over one electron after the other, equals rho·g/(rho+g), where rho = pq/(p+q). -/
theorem sequential_distance_coefficient_via_reduced_exponent (p q g : ℝ) (hp : 0 < p) (hq : 0 < q) (hg : 0 < g) :
    p * (q * g / (q + g)) / (p + q * g / (q + g)) = p * q / (p + q) * g / (p * q / (p + q) + g) := by
  field_simp
  ring

/-- The coefficient pqg/(pq + g(p+q)) of −Rs² in the exponent, which comes from integrating over both electrons at once, equals rho·g/(rho+g), where rho = pq/(p+q). -/
theorem joint_distance_coefficient_via_reduced_exponent (p q g : ℝ) (hp : 0 < p) (hq : 0 < q) (hg : 0 < g) :
    p * q * g / (p * q + g * (p + q)) = p * q / (p + q) * g / (p * q / (p + q) + g) := by
  field_simp

/-- Minus the derivative with respect to g of the closed form of G/S equals that closed form times 3/(2(rho+g)) + rho²·Rs²/(rho+g)². -/
theorem neg_derivative_of_closed_form_in_geminal_exponent (g rho Rs : ℝ) (hg : 0 < g) (hrho : 0 < rho) (hRs : 0 < Rs) :
    -deriv (fun g ↦ (√(rho / (rho + g))) ^ 3 * exp ((-rho) * g * Rs ^ 2 / (rho + g))) g = (√(rho / (rho + g))) ^ 3 * exp ((-rho) * g * Rs ^ 2 / (rho + g)) * (3 / (2 * (rho + g)) + rho ^ 2 * Rs ^ 2 / (rho + g) ^ 2) := by
  have hder : HasDerivAt (fun g ↦ (√(rho / (rho + g))) ^ 3 * exp ((-rho) * g * Rs ^ 2 / (rho + g))) _ g :=
    ((((hasDerivAt_const _ rho).fun_div ((hasDerivAt_id' _).const_add rho) (by positivity)).sqrt (by positivity)).fun_pow 3).fun_mul ((((hasDerivAt_id' _).const_mul (-rho)).mul_const (Rs ^ 2)).fun_div ((hasDerivAt_id' _).const_add rho) (by positivity)).exp
  rw [hder.deriv]
  grind

/-- The ratio of G to its large-g asymptote, written in t = 1/g as (1+rho·t)^(−3/2)·exp(rho²·Rs²·t/(1+rho·t)), has the derivative rho·(rho·Rs² − 3/2) with respect to t at t = 0. -/
theorem asymptote_ratio_slope_in_inverse_geminal_exponent (rho Rs : ℝ) (hrho : 0 < rho) (hRs : 0 < Rs) (hne : (√(1 + rho * 0)) ^ 3 ≠ 0)
    (hne1 : 1 + rho * 0 ≠ 0) :
    deriv (fun t ↦ 1 / (√(1 + rho * t)) ^ 3 * exp (rho ^ 2 * Rs ^ 2 * t / (1 + rho * t))) 0 = rho * (rho * Rs ^ 2 - 3 / 2) := by
  have hder : HasDerivAt (fun t ↦ 1 / (√(1 + rho * t)) ^ 3 * exp (rho ^ 2 * Rs ^ 2 * t / (1 + rho * t))) _ 0 :=
    ((hasDerivAt_const _ 1).fun_div (((((hasDerivAt_id' _).const_mul rho).const_add 1).sqrt (by positivity)).fun_pow 3) (by positivity)).fun_mul (((hasDerivAt_id' _).const_mul (rho ^ 2 * Rs ^ 2)).fun_div (((hasDerivAt_id' _).const_mul rho).const_add 1) (by positivity)).exp
  rw [hder.deriv]
  simp
  ring

end TheGaussianGeminalIntegralOverFour
